import Mathlib

/-!
# Island growth limited by attachment at the island edge

Deposited molecules diffuse on a substrate and cross a barrier to join compact islands. Lengths are in site spacings. Around a circular island of radius Ri, the admolecule density is stationary, with deposition neglected, and equals nb at distance L from the centre; r is distance from the centre, D the diffusion coefficient, ka the edge attachment coefficient, and ε = ka·Ri·ln(L/Ri)/D. For barrier-limited attachment the admolecule density n is uniform; kk = 2√π·ka, t is time, and q is the square root of the island's initial molecule count. At large rescaled coverage x, the rescaled admolecule density u obeys u′ ≤ 1 − c1·√x·u, where c1·√x is a lower bound on the rescaled sum of island radii; C1 is the amplitude of a comparison function. Clusters of up to ic molecules equilibrate with admolecules; one more molecule makes a stable island.
-/

open Real

namespace IslandGrowthLimitedByAttachmentAt

/-- For the density profile n(r) = n(Ri)·[1 + ka·Ri·ln(r/Ri)/D] with edge density n(Ri) = nb/(1 + ε) and 1 + ε ≠ 0, the inward diffusion current 2π·r·D·dn/dr equals 2π·Ri·ka·nb/(1 + ε) at every radius r. -/
theorem capture_current_same_through_every_circle (Ri L r D ka nb : ℝ) (hRi : 0 < Ri) (hL : 0 < L) (hr : 0 < r) (hD : 0 < D) (hka : 0 < ka)
    (hnb : 0 < nb) (hne : 1 + ka * Ri * log (L / Ri) / D ≠ 0) :
    2 * π * r * D * deriv (fun r ↦ nb / (1 + ka * Ri * log (L / Ri) / D) + ka * Ri * (nb / (1 + ka * Ri * log (L / Ri) / D)) * log (r / Ri) / D) r = 2 * π * Ri * ka * nb / (1 + ka * Ri * log (L / Ri) / D) := by
  have hder : HasDerivAt (fun r ↦ nb / (1 + ka * Ri * log (L / Ri) / D) + ka * Ri * (nb / (1 + ka * Ri * log (L / Ri) / D)) * log (r / Ri) / D) _ r :=
    (((((hasDerivAt_id' _).div_const Ri).log (by positivity)).const_mul (ka * Ri * (nb / (1 + ka * Ri * log (L / Ri) / D)))).div_const D).const_add (nb / (1 + ka * Ri * log (L / Ri) / D))
  rw [hder.deriv]
  field_simp

/-- The logarithmic density profile with edge density nb/(1 + ε), where 1 + ε ≠ 0, takes the value nb at r = L. -/
theorem density_profile_matches_outer_density (Ri L D ka nb : ℝ) (hRi : 0 < Ri) (hL : 0 < L) (hD : 0 < D) (hka : 0 < ka) (hnb : 0 < nb)
    (hne : 1 + ka * Ri * log (L / Ri) / D ≠ 0) :
    nb / (1 + ka * Ri * log (L / Ri) / D) + ka * Ri * (nb / (1 + ka * Ri * log (L / Ri) / D)) * log (L / Ri) / D = nb := by
  grind

/-- At constant admolecule density n, the island size s = (q + kk·n·t/2)² satisfies the attachment-limited growth law ds/dt = kk·n·√s. -/
theorem linear_sqrt_size_solves_growth_law (t n kk q : ℝ) (ht : 0 < t) (hn : 0 < n) (hkk : 0 < kk) (hq : 0 < q) :
    deriv (fun t ↦ (q + kk * n * t / 2) ^ 2) t = kk * n * (q + kk * n * t / 2) := by
  have hder : HasDerivAt (fun t ↦ (q + kk * n * t / 2) ^ 2) _ t :=
    ((((hasDerivAt_id' _).const_mul (kk * n)).div_const 2).const_add q).fun_pow 2
  rw [hder.deriv]
  ring

/-- The comparison function v = C1/√x for the rescaled admolecule density satisfies v′ − (1 − c1·√x·v) = c1·C1 − 1 − C1/(2·x^(3/2)), where the prime denotes d/dx. -/
theorem admolecule_comparison_function_residual (x c1 C1 : ℝ) (hx : 0 < x) (hc1 : 0 < c1) (hC1 : 0 < C1) :
    deriv (fun x ↦ C1 / √x) x - (1 - c1 * √x * C1 / √x) = c1 * C1 - 1 - C1 / (2 * (√x) ^ 3) := by
  have hder : HasDerivAt (fun x ↦ C1 / √x) _ x :=
    (hasDerivAt_const _ C1).fun_div ((hasDerivAt_id' _).sqrt (by positivity)) (by positivity)
  rw [hder.deriv]
  field_simp
  ring

/-- The two expressions for the flux exponent of the attachment-limited island density, 2·ic/(ic + 3) with early islands dropped and (2·ic + 1)/(ic + 5) for growth from a bare substrate, differ by 3(ic − 1)/((ic + 3)(ic + 5)), the first minus the second. -/
theorem difference_of_island_density_flux_exponents (ic : ℝ) (hic : 0 < ic) :
    2 * ic / (ic + 3) - (2 * ic + 1) / (ic + 5) = 3 * (ic - 1) / ((ic + 3) * (ic + 5)) := by
  field_simp
  ring

end IslandGrowthLimitedByAttachmentAt
